import Mathlib

/-!
# Levelling in copper plating: growth coefficients of pillars and ripples

Copper is plated by quasi-steady diffusion from a stirred plane a distance δ above the mean surface, at uniform overpotential and without capillarity. Deposition is first order in the surface Cu²⁺ concentration and inhibited as J^(−p), where J is the flux of a leveller consumed on arrival. th is the flat-surface current density divided by its limiting value. For two pillars of heights H ± ε with small ε, dε/dH = gg·ε/δ, where gg = th − p(1 − th) is the growth coefficient. For a continuous cosine ripple of small amplitude ε, gs replaces gg; it is the relative copper flux perturbation per unit ε/δ. Further, ep = ε/δ, y is the lateral position divided by δ, q is the ripple's wavenumber times δ, and s stands for q·coth q.
-/

open Real

namespace LevellingInCopperPlatingGrowthCoefficients

/-- At half the limiting current, th = 1/2, the two-pillar growth coefficient th − p(1 − th) equals (1 − p)/2. -/
theorem pillar_growth_coefficient_at_half_limiting_current (p : ℝ) (hp : 0 < p) :
    1 / 2 - p * (1 - 1 / 2) = (1 - p) / 2 := by
  ring

/-- The scaled leveller concentration z − ep·sinh(q(1 − z))·cos(qy)/sinh q, with z the height in units of δ, is evaluated on the rippled surface z = ep·cos(qy). Its derivative with respect to ep is zero at ep = 0 (stated with 1 added to both sides). -/
theorem leveller_surface_concentration_vanishes_to_first_order (q y : ℝ) (hq : 0 < q) :
    deriv (fun ep ↦ ep * cos (q * y) - ep * (sinh (q * (1 - ep * cos (q * y))) * cos (q * y) / sinh q)) 0 + 1 = 1 := by
  have hder : HasDerivAt (fun ep ↦ ep * cos (q * y) - ep * (sinh (q * (1 - ep * cos (q * y))) * cos (q * y) / sinh q)) _ 0 :=
    ((hasDerivAt_id' _).mul_const (cos (q * y))).fun_sub ((hasDerivAt_id' _).fun_mul ((((((hasDerivAt_id' _).mul_const (cos (q * y))).const_sub 1).const_mul q).sinh.mul_const (cos (q * y))).div_const (sinh q)))
  rw [hder.deriv]
  field_simp
  ring

/-- The ripple growth coefficient gs = s(th − p(1 − th)s)/(th + (1 − th)s) satisfies the linearised rate law gs = th/(1 − th)·(1 − gs/s) − p·s, provided the denominators are nonzero. -/
theorem ripple_growth_coefficient_satisfies_linearised_rate_law (p s th gs : ℝ) (hp : 0 < p) (hs : 0 < s) (hth : 0 < th) (hne : th + (1 - th) * s ≠ 0)
    (hne1 : 1 - th ≠ 0) (egs : gs = s * (th - p * (1 - th) * s) / (th + (1 - th) * s)) :
    gs = th / (1 - th) * (1 - gs / s) - p * s := by
  subst egs
  grind

/-- At the long-wave value s = 1, the expression for the ripple growth coefficient equals the two-pillar coefficient gg = th − p(1 − th). -/
theorem ripple_growth_coefficient_at_s_one_eq_pillar_coefficient (p th gg : ℝ) (hp : 0 < p) (hth : 0 < th) (hne : th + (1 - th) * 1 ≠ 0)
    (egg : gg = th - p * (1 - th)) :
    1 * (th - p * (1 - th) * 1) / (th + (1 - th) * 1) = gg := by
  subst egg
  ring

end LevellingInCopperPlatingGrowthCoefficients
